# A Hubbard dimer with distortion-induced hopping distorts exactly when \(kU<8g^2\)

Let \(k,g,U>0\) and, for real \(x\), let

\[
E(x)=\frac{kx^2}{2}+\frac{U-s(x)}{2},\qquad s(x)=\sqrt{U^2+16g^2x^2}.
\]

If \(kU\ge 8g^2\), the only global minimiser of \(E\) is \(x=0\). If \(kU<8g^2\), there are exactly two, \(x=d\) and \(x=-d\), where \(d>0\) and

\[
d^2=\frac{4g^2}{k^2}-\frac{U^2}{16g^2}.
\]

Here \(E(x)\) is the ground-state energy of two electrons on two sites, with on-site repulsion \(U\) and hopping \(gx\), plus the elastic energy of one classical coordinate \(x\) with stiffness \(k\). The lattice distorts when \(k\) is below \(8g^2/U\), so at fixed \(g\) a stronger repulsion makes the distortion harder. The closed formulas can test a program that relaxes a coordinate on the exact ground-state energy of a Hubbard model. A search that follows the force should start at \(x\neq0\), because the force vanishes at \(x=0\).

## The dimer and its energy

Two electrons occupy two sites, with repulsion \(U\) on each site and hopping amplitude \(t\) between them. The singlet with one electron per site has energy \(0\). It couples, with matrix element of magnitude \(2|t|\), to the normalised symmetric combination of the two doubly occupied configurations, which has energy \(U\). The block

\[
\begin{pmatrix}0&-2t\\-2t&U\end{pmatrix}
\]

has eigenvalues \(\tfrac12\bigl(U\pm\sqrt{U^2+16t^2}\bigr)\), and the lower one is the electronic ground-state energy.

The hopping is taken to be \(t=gx\). This describes two orbitals whose hopping amplitude vanishes by symmetry in the undistorted structure and, to leading order, is linear in the distortion \(x\); \(g\) is the strength of that coupling. The constant \(k\) is the stiffness of a harmonic lattice. The coordinate \(x\) is static and classical, so the lattice has no kinetic energy, and the linear law for the hopping is used for all real \(x\).

The Lean file starts from the resulting energy formula, not from the Hamiltonian; the diagonalisation above is the physical reason for the definitions.

```lean
import Mathlib

open Set

namespace HubbardDimerLattice

noncomputable section
```

The splitting \(s(x)\) of the two coupled singlets is `gap U g x`.

```lean
/-- Splitting of the two coupled singlet levels of the dimer with repulsion `U`
and hopping `g * x` induced by the distortion `x`. -/
def gap (U g x : ℝ) : ℝ := √(U ^ 2 + 16 * g ^ 2 * x ^ 2)
```

The total energy \(E(x)\) is `energy k g U x`.

```lean
/-- Elastic energy of the distortion `x` plus the electronic energy of the dimer. -/
def energy (k g U x : ℝ) : ℝ := k * x ^ 2 / 2 + (U - gap U g x) / 2
```

Two more quantities will be needed. The first is the energy

\[
E_{\mathrm r}=-\frac{(8g^2-kU)^2}{32kg^2},
\]

which turns out to be the minimum energy for a soft lattice, \(kU<8g^2\).

```lean
/-- The energy `-(8g² - kU)² / (32kg²)`, measured from the undistorted dimer. -/
def relaxedEnergy (k g U : ℝ) : ℝ :=
  -((8 * g ^ 2 - k * U) ^ 2 / (32 * k * g ^ 2))
```

The second is the amplitude \(d\). Lean's real square root returns \(0\) for a negative argument, so `distortion` has its intended meaning only where the expression under the root is shown to be non-negative.

```lean
/-- The distortion amplitude `√(4g²/k² - U²/(16g²))`. -/
def distortion (k g U : ℝ) : ℝ := √(4 * g ^ 2 / k ^ 2 - U ^ 2 / (16 * g ^ 2))
```

## (a) The square of the splitting

**Task.** Show that \(s^2=U^2+16g^2x^2\).

**Solution.** The radicand is a sum of squares, hence non-negative, and squaring its root returns it. In Lean, `positivity` supplies the sign and `Real.sq_sqrt` the identity. No sign condition on \(U\), \(g\) or \(x\) is needed.

```lean
lemma gap_sq (U g x : ℝ) : gap U g x ^ 2 = U ^ 2 + 16 * g ^ 2 * x ^ 2 :=
  Real.sq_sqrt (by positivity)
```

## (b) The distortion in terms of the splitting

**Task.** For \(g>0\), express \(x^2\) through \(s\).

**Solution.** Subtract \(U^2\) in (a) and divide by \(16g^2\neq0\):

\[
x^2=\frac{s^2-U^2}{16g^2}.
\]

The Lean proof clears the denominator and then uses (a) as a linear relation.

```lean
lemma sq_eq_gap {g : ℝ} (hg : 0 < g) (U x : ℝ) :
    x ^ 2 = (gap U g x ^ 2 - U ^ 2) / (16 * g ^ 2) := by
  rw [eq_div_iff (by positivity)]
  linear_combination -gap_sq U g x
```

## (c) The energy as a product

**Task.** Write \(E\) as a product of two factors that depend on \(x\) only through \(s\).

**Solution.** Insert (b) into the elastic term and take out the common factor \(s-U\):

\[
E=\frac{k(s^2-U^2)}{32g^2}-\frac{s-U}{2}
=\frac{(s-U)\,\bigl(k(s+U)-16g^2\bigr)}{32g^2}.
\]

Lean makes the same substitution with `sq_eq_gap`; `field_simp` and `ring` do the remaining algebra. Only \(g>0\) is assumed.

```lean
/-- The total energy written as a product in terms of the level splitting. -/
theorem energy_factorised {g : ℝ} (hg : 0 < g) (k U x : ℝ) :
    energy k g U x =
      (gap U g x - U) * (k * (gap U g x + U) - 16 * g ^ 2) / (32 * g ^ 2) := by
  unfold energy
  rw [sq_eq_gap hg U x]
  field_simp
  ring
```

## (d) The energy as a completed square

**Task.** For \(k,g>0\), complete the square in \(s\).

**Solution.** Collecting powers of \(s\) gives

\[
E=\frac{k}{32g^2}\left(s^2-\frac{16g^2}{k}s\right)-\frac{kU^2}{32g^2}+\frac U2
=\frac{k}{32g^2}\left(s-\frac{8g^2}{k}\right)^2-\frac{2g^2}{k}-\frac{kU^2}{32g^2}+\frac U2 .
\]

The terms without \(s\) combine to

\[
-\frac{64g^4-16g^2kU+k^2U^2}{32kg^2}=-\frac{(8g^2-kU)^2}{32kg^2}=E_{\mathrm r}.
\]

The Lean proof follows the pattern of (c).

```lean
/-- The total energy is a perfect square in the level splitting plus a constant. -/
theorem energy_completed_square {k g : ℝ} (hk : 0 < k) (hg : 0 < g) (U x : ℝ) :
    energy k g U x =
      k / (32 * g ^ 2) * (gap U g x - 8 * g ^ 2 / k) ^ 2 + relaxedEnergy k g U := by
  unfold energy relaxedEnergy
  rw [sq_eq_gap hg U x]
  field_simp
  ring
```

## (e) The amplitude that gives the preferred splitting

**Task.** The square in (d) vanishes at \(s=8g^2/k\). Check that this value belongs to

\[
D=\frac{4g^2}{k^2}-\frac{U^2}{16g^2},
\]

in the sense that \(16g^2D=(8g^2/k)^2-U^2\).

**Solution.** Multiplying out, \(16g^2D=64g^4/k^2-U^2\), which is the right-hand side. The identity holds whatever the sign of \(D\).

```lean
lemma amplitude_identity {k g : ℝ} (hk : 0 < k) (hg : 0 < g) (U : ℝ) :
    16 * g ^ 2 * (4 * g ^ 2 / k ^ 2 - U ^ 2 / (16 * g ^ 2)) =
      (8 * g ^ 2 / k) ^ 2 - U ^ 2 := by
  field_simp
  ring
```

## (f) A lower bound and the case of equality

**Task.** For \(k,g>0\), show that \(E(x)\ge E_{\mathrm r}\) for every \(x\), with equality exactly when \(x^2=D\).

**Solution.** By (d), \(E-E_{\mathrm r}\) is a positive constant times a square, which proves the bound.

If equality holds, the square vanishes and \(s=8g^2/k\). Then (a) and (e) give

\[
16g^2x^2=\left(\frac{8g^2}{k}\right)^2-U^2=16g^2D,
\]

and cancelling \(16g^2\) gives \(x^2=D\).

Conversely, if \(x^2=D\), then (a) and (e) give \(s^2=(8g^2/k)^2\). Both \(s\) and \(8g^2/k\) are non-negative, so they are equal, and the square in (d) vanishes.

The theorem states the bound and the equivalence as a conjunction. After rewriting with (d), the proof has three branches: the bound and the two directions. `mul_left_cancel₀` cancels \(16g^2\) in the first direction, and `sq_eq_sq₀` removes the squares in the second. When \(D<0\), no real \(x\) satisfies the equality condition, so the bound is true but never attained.

```lean
/-- The energy never falls below `relaxedEnergy`, and reaches it exactly when
`x² = 4g²/k² - U²/(16g²)`. -/
theorem relaxedEnergy_bound {k g : ℝ} (hk : 0 < k) (hg : 0 < g) (U x : ℝ) :
    relaxedEnergy k g U ≤ energy k g U x ∧
      (energy k g U x = relaxedEnergy k g U ↔
        x ^ 2 = 4 * g ^ 2 / k ^ 2 - U ^ 2 / (16 * g ^ 2)) := by
  have hc : 0 < k / (32 * g ^ 2) := by positivity
  have hs := gap_sq U g x
  have key := amplitude_identity hk hg U
  rw [energy_completed_square hk hg U x]
  refine ⟨?_, ?_, ?_⟩
  · have := mul_nonneg hc.le (sq_nonneg (gap U g x - 8 * g ^ 2 / k))
    linarith
  · intro h
    -- the square must vanish, which fixes the splitting
    have h0 : k / (32 * g ^ 2) * (gap U g x - 8 * g ^ 2 / k) ^ 2 = 0 := by linarith
    have h1 : gap U g x - 8 * g ^ 2 / k = 0 :=
      (pow_eq_zero_iff two_ne_zero).1 ((mul_eq_zero.1 h0).resolve_left hc.ne')
    rw [sub_eq_zero.1 h1] at hs
    have hne : 16 * g ^ 2 ≠ 0 := by positivity
    exact mul_left_cancel₀ hne (by linear_combination -hs - key)
  · intro hx
    have hn : 0 ≤ gap U g x := Real.sqrt_nonneg _
    have h1 : gap U g x = 8 * g ^ 2 / k :=
      (sq_eq_sq₀ hn (by positivity)).1
        (by linear_combination hs + 16 * g ^ 2 * hx + key)
    rw [h1]
    ring
```

## (g) The energy of the undistorted dimer

**Task.** Show that \(E(0)=0\) for \(U>0\).

**Solution.** At \(x=0\) the elastic energy vanishes and \(s=\sqrt{U^2}=U\), so the electronic energy vanishes as well. The sign of \(U\) enters through \(\sqrt{U^2}=U\), which is `Real.sqrt_sq` in the proof.

```lean
lemma energy_zero {U : ℝ} (hU : 0 < U) (k g : ℝ) : energy k g U 0 = 0 := by
  simp [energy, gap, Real.sqrt_sq hU.le]
```

## (h) Every distortion of a stiff lattice costs energy

**Task.** Let \(k,g,U>0\) and \(kU\ge8g^2\). Show that \(E(x)>0\) for \(x\ne0\).

**Solution.** Since \(16g^2x^2>0\), we have \(s>U\), so the first factor in (c) is positive. For the second,

\[
k(s+U)-16g^2=k(s-U)+2(kU-8g^2)>0,
\]

because the first term is positive and the second non-negative. The product in (c) is therefore positive. The argument includes the threshold \(kU=8g^2\).

In Lean, `h1` and `h2` are the signs of the two factors, and the last `positivity` combines them.

```lean
/-- If `kU ≥ 8g²`, every non-zero distortion costs energy. -/
theorem energy_pos_of_stiff {k g U x : ℝ} (hk : 0 < k) (hg : 0 < g) (hU : 0 < U)
    (h : 8 * g ^ 2 ≤ k * U) (hx : x ≠ 0) : 0 < energy k g U x := by
  have hs : U < gap U g x := by
    have : 0 < 16 * g ^ 2 * x ^ 2 := by positivity
    exact (Real.lt_sqrt hU.le).2 (by linarith)
  have h1 : 0 < gap U g x - U := by linarith
  have h2 : 0 < k * (gap U g x + U) - 16 * g ^ 2 := by
    have := mul_pos hk h1
    nlinarith
  rw [energy_factorised hg]
  positivity
```

## (i) All global minimisers

**Task.** For \(k,g,U>0\), find the set of global minimisers of \(E\) on the real line.

**Solution for \(kU\ge8g^2\).** By (g) and (h), \(E(0)=0\) and \(E(x)>0\) elsewhere. Hence \(0\) is a minimiser, and no other point is.

**Solution for \(kU<8g^2\).** Here \(0<U<8g^2/k\), so \((8g^2/k)^2-U^2>0\), and (e) gives \(D>0\). Thus \(d=\sqrt D\) is positive and \(d^2=D\). By (f), \(E(d)=E_{\mathrm r}\), so the lower bound is attained. A point \(x\) is then a minimiser exactly when \(E(x)=E_{\mathrm r}\), which by (f) means \(x^2=D=d^2\), or \(x=\pm d\).

In the Lean statement, the set `{x | ∀ y, energy k g U x ≤ energy k g U y}` contains the points whose energy is at most that of every other real point. These are global minimisers, and nothing is said about merely local ones. The first implication identifies this set with `{0}`. The second gives the positivity of `distortion k g U`, its square, and the two-element set of minimisers; positivity guarantees that the two elements differ.

The proof compares sets element by element with `ext x`. In the stiff case, a non-zero minimiser would have energy at most \(E(0)=0\), against (h). In the soft case, a chain of rewrites turns "\(x=d\) or \(x=-d\)" into \(x^2=d^2\), then \(x^2=D\), then \(E(x)=E_{\mathrm r}\). If \(x\) is a minimiser, comparison with \(d\) gives \(E(x)\le E_{\mathrm r}\), and (f) gives the opposite inequality. The other direction is the bound in (f).

```lean
/-- The energy is minimised only at `x = 0` when `kU ≥ 8g²`, and otherwise exactly at
two opposite distortions with `x² = 4g²/k² - U²/(16g²)`. -/
theorem minimisers {k g U : ℝ} (hk : 0 < k) (hg : 0 < g) (hU : 0 < U) :
    (8 * g ^ 2 ≤ k * U → {x | ∀ y, energy k g U x ≤ energy k g U y} = {0}) ∧
    (k * U < 8 * g ^ 2 →
      0 < distortion k g U ∧
      distortion k g U ^ 2 = 4 * g ^ 2 / k ^ 2 - U ^ 2 / (16 * g ^ 2) ∧
      {x | ∀ y, energy k g U x ≤ energy k g U y} =
        {distortion k g U, -distortion k g U}) := by
  constructor
  · intro h
    ext x
    simp only [Set.mem_ofPred_eq, mem_singleton_iff]
    constructor
    · intro hmin
      by_contra hx
      have h0 := hmin 0
      rw [energy_zero hU] at h0
      linarith [energy_pos_of_stiff hk hg hU h hx]
    · rintro rfl y
      rw [energy_zero hU]
      by_cases hy : y = 0
      · rw [hy, energy_zero hU]
      · exact (energy_pos_of_stiff hk hg hU h hy).le
  · intro h
    -- the squared amplitude is positive for a soft lattice
    have hD : 0 < 4 * g ^ 2 / k ^ 2 - U ^ 2 / (16 * g ^ 2) := by
      have h1 : U < 8 * g ^ 2 / k := (lt_div_iff₀ hk).2 (by linarith)
      have h2 : 0 < (8 * g ^ 2 / k) ^ 2 - U ^ 2 := by nlinarith
      rw [← amplitude_identity hk hg U] at h2
      exact (mul_pos_iff_of_pos_left (by positivity)).1 h2
    have hd : distortion k g U ^ 2 = 4 * g ^ 2 / k ^ 2 - U ^ 2 / (16 * g ^ 2) :=
      Real.sq_sqrt hD.le
    refine ⟨Real.sqrt_pos.2 hD, hd, ?_⟩
    ext x
    simp only [Set.mem_ofPred_eq, mem_insert_iff, mem_singleton_iff]
    rw [← sq_eq_sq_iff_eq_or_eq_neg, hd, ← (relaxedEnergy_bound hk hg U x).2]
    constructor
    · intro hmin
      have h1 := hmin (distortion k g U)
      rw [(relaxedEnergy_bound hk hg U _).2.2 hd] at h1
      exact le_antisymm h1 (relaxedEnergy_bound hk hg U x).1
    · intro hx y
      rw [hx]
      exact (relaxedEnergy_bound hk hg U y).1
```

## (j) The balance of elastic and electronic forces

**Task.** For \(U>0\), differentiate \(E\).

**Solution.** The radicand of \(s\) is positive everywhere, so the chain rule applies:

\[
s'(x)=\frac{32g^2x}{2s}=\frac{16g^2x}{s},\qquad
E'(x)=kx-\frac{8g^2x}{s}.
\]

The elastic force \(-kx\) pulls the lattice back, while the electronic force \(8g^2x/s\) drives it away from \(x=0\). They balance at \(x=0\) and, for \(x\neq0\), where \(s=8g^2/k\), the value met in (d). For a soft lattice \(x=0\) is thus still stationary, although by (i) it is not a global minimiser.

`HasDerivAt` states both that `energy k g U` is differentiable at \(x\) and what its derivative is. The proof builds the derivative from that of \(y^2\), through the radicand and the root, to the full energy. The condition `hne` keeps the root away from zero, where it would not be differentiable.

```lean
/-- The slope of the energy is the elastic term `kx` minus the electronic term
`8g²x / √(U² + 16g²x²)`. -/
theorem hasDerivAt_energy {U : ℝ} (hU : 0 < U) (k g x : ℝ) :
    HasDerivAt (energy k g U) (k * x - 8 * g ^ 2 * x / gap U g x) x := by
  have h0 : HasDerivAt (fun y : ℝ => y ^ 2) (2 * x) x := by
    simpa using hasDerivAt_pow 2 x
  have h1 : HasDerivAt (fun y : ℝ => U ^ 2 + 16 * g ^ 2 * y ^ 2)
      (16 * g ^ 2 * (2 * x)) x := (h0.const_mul (16 * g ^ 2)).const_add (U ^ 2)
  have hne : U ^ 2 + 16 * g ^ 2 * x ^ 2 ≠ 0 := by positivity
  have h2 : HasDerivAt (gap U g) (16 * g ^ 2 * (2 * x) / (2 * gap U g x)) x :=
    h1.sqrt hne
  have h3 : HasDerivAt (energy k g U)
      (k * (2 * x) / 2 + -(16 * g ^ 2 * (2 * x) / (2 * gap U g x)) / 2) x :=
    ((h0.const_mul k).div_const 2).fun_add ((h2.const_sub U).div_const 2)
  exact h3.congr_deriv (by ring)
```

## (k) The energy at the threshold

**Task.** Let \(g,U>0\) and \(kU=8g^2\). Show that

\[
E(x)=\frac{8kg^2x^4}{(s+U)^2}.
\]

**Solution.** From (a), \((s-U)(s+U)=16g^2x^2\), so

\[
s-U=\frac{16g^2x^2}{s+U}.
\]

The threshold condition gives \(16g^2=2kU\), and the second factor in (c) becomes \(k(s+U)-2kU=k(s-U)\). Hence

\[
E=\frac{k(s-U)^2}{32g^2}
=\frac{k}{32g^2}\cdot\frac{256g^4x^4}{(s+U)^2}
=\frac{8kg^2x^4}{(s+U)^2}.
\]

Since \(s\to U\) as \(x\to0\), the energy behaves as \(2kg^2x^4/U^2\) for small \(x\): the harmonic restoring term has disappeared, and the undistorted dimer is held by a quartic potential.

The proof names the two rewritten factors `hs` and `hf` and inserts them into (c). Positivity of \(k\) is not listed as a hypothesis, because it follows from \(kU=8g^2\) with \(g,U>0\).

```lean
/-- At the threshold `kU = 8g²` the energy equals
`8kg²x⁴ / (√(U² + 16g²x²) + U)²`. -/
theorem energy_at_threshold {k g U : ℝ} (hg : 0 < g) (hU : 0 < U)
    (h : k * U = 8 * g ^ 2) (x : ℝ) :
    energy k g U x = 8 * k * g ^ 2 * x ^ 4 / (gap U g x + U) ^ 2 := by
  have hn : 0 ≤ gap U g x := Real.sqrt_nonneg _
  have hne : gap U g x + U ≠ 0 := by positivity
  have hs : gap U g x - U = 16 * g ^ 2 * x ^ 2 / (gap U g x + U) := by
    rw [eq_div_iff hne]
    linear_combination gap_sq U g x
  have hf : k * (gap U g x + U) - 16 * g ^ 2 = k * (gap U g x - U) := by
    linear_combination 2 * h
  rw [energy_factorised hg, hf, hs]
  field_simp
  ring

end

end HubbardDimerLattice
```

```lean
#print axioms HubbardDimerLattice.minimisers
#print axioms HubbardDimerLattice.hasDerivAt_energy
#print axioms HubbardDimerLattice.energy_at_threshold
```

```
'HubbardDimerLattice.minimisers' depends on axioms: [propext, Classical.choice, Quot.sound]
'HubbardDimerLattice.hasDerivAt_energy' depends on axioms: [propext, Classical.choice, Quot.sound]
'HubbardDimerLattice.energy_at_threshold' depends on axioms: [propext, Classical.choice, Quot.sound]
```
